import Mathlib

/-!
# Raman depolarisation ratio for two perpendicularly polarised excited states

Independent, randomly oriented molecules Raman-scatter on a totally symmetric mode (Condon approximation) through two perpendicularly polarised excited states with amplitudes a = a1+i·a2 and b = b1+i·b2. The scattering tensor is diag(a,0,b) in case I (both states nondegenerate) and diag(a,a,b) in case II (one doubly degenerate). Its squared norm N is N1 or N2, respectively, and its squared trace modulus T is T1 or T2.

For unit polarisation vectors u (laser) and s (analyser), eta = (s·u)², and the orientational average ⟨s_i·u_j·s_k·u_l⟩ is k₁δ_ikδ_jl + k₂(δ_ijδ_kl+δ_ilδ_jk). Omitting a common factor, the parallel and perpendicular intensities are I∥ = (2N+T)/15 and I⊥ = (3N−T)/30. The depolarisation ratio is I⊥/I∥.

Asq = |a|², Bsq = |b|², and Rab = Re(ab*) is the interference term. Also b/a = r·exp(i·ph), except in the last theorem, which defines its own r. rhoB is the case II ratio, Gden its denominator 8+3r²+4r·cos(ph).
-/

open Real

namespace RamanDepolarisationRatioForTwoPerpendicularly

/-- For positive eta, the coefficients k₁ = (2 − eta)/15 and k₂ = (3·eta − 1)/30 of the orientational average satisfy the contraction condition 9k₁ + 6k₂ = 1. -/
theorem orientational_coefficients_satisfy_norm_contraction (eta : ℝ) (heta : 0 < eta) :
    9 * (2 - eta) / 15 + 6 * (3 * eta - 1) / 30 = 1 := by
  ring

/-- For positive eta, the coefficients k₁ = (2 − eta)/15 and k₂ = (3·eta − 1)/30 satisfy the contraction condition 3k₁ + 12k₂ = eta. -/
theorem orientational_coefficients_satisfy_overlap_contraction (eta : ℝ) (heta : 0 < eta) :
    3 * (2 - eta) / 15 + 12 * (3 * eta - 1) / 30 = eta := by
  ring

/-- In case I the depolarisation ratio (3·N1 − T1)/(4·N1 + 2·T1) equals (|a|² + |b|² − Re(ab*))/(3|a|² + 3|b|² + 2 Re(ab*)), provided the denominators are nonzero. -/
theorem depolarisation_ratio_two_nondegenerate_states (a1 a2 b1 b2 Asq Bsq N1 Rab T1 : ℝ) (hne : 4 * N1 + 2 * T1 ≠ 0)
    (hne1 : 3 * Asq + 3 * Bsq + 2 * Rab ≠ 0) (eAsq : Asq = a1 ^ 2 + a2 ^ 2)
    (eBsq : Bsq = b1 ^ 2 + b2 ^ 2) (eN1 : N1 = Asq + Bsq) (eRab : Rab = a1 * b1 + a2 * b2)
    (eT1 : T1 = (a1 + b1) ^ 2 + (a2 + b2) ^ 2) :
    (3 * N1 - T1) / (4 * N1 + 2 * T1) = (Asq + Bsq - Rab) / (3 * Asq + 3 * Bsq + 2 * Rab) := by
  subst eT1 eRab eN1 eBsq eAsq
  grind

/-- In case I the parallel intensity is N1/5 plus the interference term Re(ab*) with coefficient 2/15. -/
theorem parallel_intensity_interference_term (a1 a2 b1 b2 Asq Bsq N1 Rab T1 : ℝ) (eAsq : Asq = a1 ^ 2 + a2 ^ 2)
    (eBsq : Bsq = b1 ^ 2 + b2 ^ 2) (eN1 : N1 = Asq + Bsq) (eRab : Rab = a1 * b1 + a2 * b2)
    (eT1 : T1 = (a1 + b1) ^ 2 + (a2 + b2) ^ 2) :
    (2 * N1 + T1) / 15 = N1 / 5 + 2 * Rab / 15 := by
  subst eT1 eRab eN1 eBsq eAsq
  ring

/-- In case I the perpendicular intensity is N1/15 plus the interference term Re(ab*) with coefficient −1/15. -/
theorem perpendicular_intensity_interference_term (a1 a2 b1 b2 Asq Bsq N1 Rab T1 : ℝ) (eAsq : Asq = a1 ^ 2 + a2 ^ 2)
    (eBsq : Bsq = b1 ^ 2 + b2 ^ 2) (eN1 : N1 = Asq + Bsq) (eRab : Rab = a1 * b1 + a2 * b2)
    (eT1 : T1 = (a1 + b1) ^ 2 + (a2 + b2) ^ 2) :
    (3 * N1 - T1) / 30 = N1 / 15 - Rab / 15 := by
  subst eT1 eRab eN1 eBsq eAsq
  ring

/-- In case I the combination I∥ + 2I⊥ equals N1/3 = (|a|² + |b|²)/3, which contains no interference term. -/
theorem interference_cancels_in_parallel_plus_twice_perpendicular (a1 a2 b1 b2 Asq Bsq N1 T1 : ℝ) (eAsq : Asq = a1 ^ 2 + a2 ^ 2)
    (eBsq : Bsq = b1 ^ 2 + b2 ^ 2) (eN1 : N1 = Asq + Bsq)
    (eT1 : T1 = (a1 + b1) ^ 2 + (a2 + b2) ^ 2) :
    (2 * N1 + T1) / 15 + 2 * (3 * N1 - T1) / 30 = N1 / 3 := by
  subst eT1 eN1 eBsq eAsq
  ring

/-- In case II the depolarisation ratio (3·N2 − T2)/(4·N2 + 2·T2) equals |a − b|²/(8|a|² + 3|b|² + 4 Re(ab*)), provided the denominators are nonzero. -/
theorem depolarisation_ratio_degenerate_and_nondegenerate_state (a1 a2 b1 b2 Asq Bsq N2 Rab T2 : ℝ) (hne : 4 * N2 + 2 * T2 ≠ 0)
    (hne1 : 8 * Asq + 3 * Bsq + 4 * Rab ≠ 0) (eAsq : Asq = a1 ^ 2 + a2 ^ 2)
    (eBsq : Bsq = b1 ^ 2 + b2 ^ 2) (eN2 : N2 = 2 * Asq + Bsq)
    (eRab : Rab = a1 * b1 + a2 * b2) (eT2 : T2 = (2 * a1 + b1) ^ 2 + (2 * a2 + b2) ^ 2) :
    (3 * N2 - T2) / (4 * N2 + 2 * T2) = ((a1 - b1) ^ 2 + (a2 - b2) ^ 2) / (8 * Asq + 3 * Bsq + 4 * Rab) := by
  subst eT2 eRab eN2 eBsq eAsq
  grind

/-- For r > 0 and nonzero Gden, the case II depolarisation ratio minus 1/3 equals −5(1 + 2r·cos(ph))/(3·Gden). -/
theorem degenerate_case_ratio_minus_one_third (ph r Gden rhoB : ℝ) (hr : 0 < r) (hne : Gden ≠ 0) (hne1 : 3 * Gden ≠ 0)
    (eGden : Gden = 8 + 3 * r ^ 2 + 4 * r * cos ph)
    (erhoB : rhoB = (1 + r ^ 2 - 2 * r * cos ph) / Gden) :
    rhoB - 1 / 3 = (-5) * (1 + 2 * r * cos ph) / (3 * Gden) := by
  subst erhoB eGden
  grind

/-- For r > 0 and nonzero Gden, the case II depolarisation ratio minus 1/8 equals 5r(r − 4·cos(ph))/(8·Gden). -/
theorem degenerate_case_ratio_minus_one_eighth (ph r Gden rhoB : ℝ) (hr : 0 < r) (hne : Gden ≠ 0) (hne1 : 8 * Gden ≠ 0)
    (eGden : Gden = 8 + 3 * r ^ 2 + 4 * r * cos ph)
    (erhoB : rhoB = (1 + r ^ 2 - 2 * r * cos ph) / Gden) :
    rhoB - 1 / 8 = 5 * r * (r - 4 * cos ph) / (8 * Gden) := by
  subst erhoB eGden
  grind

/-- For r > 0, the derivative with respect to r of 4r/(15 + 7r), the case II ratio midway between the Raman resonances of two states with equal transition moments, widths and small displacements, is 60/(15 + 7r)². Here r stands for (4ΔΓ)²/(Δ² − 4Γ² − (ħΩ)²)², with Δ the splitting of the states, Γ their half width and ħΩ the vibrational quantum. -/
theorem degenerate_case_midpoint_ratio_derivative (r : ℝ) (hr : 0 < r) :
    deriv (fun r ↦ 4 * r / (15 + 7 * r)) r = 60 / (15 + 7 * r) ^ 2 := by
  have hder : HasDerivAt (fun r ↦ 4 * r / (15 + 7 * r)) _ r :=
    ((hasDerivAt_id' _).const_mul 4).fun_div (((hasDerivAt_id' _).const_mul 7).const_add 15) (by positivity)
  rw [hder.deriv]
  ring

end RamanDepolarisationRatioForTwoPerpendicularly
